import Mathlib

/-!
# Nuclear stopping by a repulsive inverse-square potential: kinematics, impulse model and matching to a screened potential

A projectile (mass M1, speed v, energy Es = M1·v²/2) scatters classically and elastically from a free atom at rest (mass M2) in the potential Cs/r², with Cs > 0, separation r and impact parameter p. The reduced mass is mred, the relative-motion energy Ers = mred·v²/2, and the maximum energy transfer Tms = 4·M1·M2·Es/(M1+M2)². The length b is the head-on distance of closest approach; b2s = Cs/Ers is its square.

The impulse model assumes a straight path and a stationary target; its momentum transfer πCs/(vp²) is taken as given. There t is the transferred energy divided by Tms, and p₀ = √(πb²/4) is the impact parameter at which t = 1.

To fix Cs, the potential is matched to the screened Coulomb potential Ks·exp(−r/a)/r, with screening length a and Ks = Z₁Z₂e²/(4πε₀) for atomic numbers Z₁, Z₂.
-/

open Real

namespace NuclearStoppingByARepulsiveInverse

/-- The energy of the relative motion is the fraction M2/(M1+M2) of the projectile's laboratory energy. -/
theorem relative_energy_eq_mass_fraction_of_lab_energy (M1 M2 v mred Ers Es : ℝ) (hM1 : 0 < M1) (hM2 : 0 < M2) (hv : 0 < v)
    (emred : mred = M1 * M2 / (M1 + M2)) (eErs : Ers = mred * v ^ 2 / 2)
    (eEs : Es = M1 * v ^ 2 / 2) :
    Ers = M2 * Es / (M1 + M2) := by
  subst eEs eErs emred
  ring

/-- The head-on recoil energy 2·mred²·v²/M2 equals the maximum energy transfer 4·M1·M2·Es/(M1+M2)². -/
theorem max_energy_transfer_in_terms_of_reduced_mass (M1 M2 v Es Tms mred : ℝ) (hM1 : 0 < M1) (hM2 : 0 < M2) (hv : 0 < v)
    (eEs : Es = M1 * v ^ 2 / 2) (eTms : Tms = 4 * M1 * M2 * Es / (M1 + M2) ^ 2)
    (emred : mred = M1 * M2 / (M1 + M2)) :
    2 * mred ^ 2 * v ^ 2 / M2 = Tms := by
  subst emred eTms eEs
  field_simp
  ring

/-- The squared radial speed given by the energy balance, (2/mred)(Ers − Ers·p²/r² − Cs/r²), equals v²(1 − (p² + b2s)/r²). -/
theorem radial_speed_sq_merges_centrifugal_and_potential_terms (M1 M2 v Cs p r mred Ers b2s : ℝ) (hM1 : 0 < M1) (hM2 : 0 < M2) (hv : 0 < v)
    (hCs : 0 < Cs) (hp : 0 < p) (hr : 0 < r) (emred : mred = M1 * M2 / (M1 + M2))
    (eErs : Ers = mred * v ^ 2 / 2) (eb2s : b2s = Cs / Ers) :
    2 / mred * (Ers - Ers * p ^ 2 / r ^ 2 - Cs / r ^ 2) = v ^ 2 * (1 - (p ^ 2 + b2s) / r ^ 2) := by
  subst eb2s eErs emred
  field_simp
  ring

/-- With x = p/√(p² + b²), the ratio of the impact parameter to the distance of closest approach, and 1 − x² ≠ 0, the squared impact parameter is p² = b²(1/(1 − x²) − 1). -/
theorem impact_parameter_sq_from_ratio_to_closest_approach (p b : ℝ) (hp : 0 < p) (hb : 0 < b) (hne : 1 - (p / √(p ^ 2 + b ^ 2)) ^ 2 ≠ 0) :
    b ^ 2 * (1 / (1 - (p / √(p ^ 2 + b ^ 2)) ^ 2) - 1) = p ^ 2 := by
  field_simp
  rw [Real.sq_sqrt (by positivity)]
  ring

/-- The scale of the stopping cross-section, the area π·b2s times the maximum energy transfer, equals 4π·Cs·M1/(M1+M2), which does not depend on the projectile's energy. -/
theorem stopping_scale_independent_of_energy (M1 M2 v Cs Es Tms mred Ers b2s : ℝ) (hM1 : 0 < M1) (hM2 : 0 < M2) (hv : 0 < v)
    (hCs : 0 < Cs) (eEs : Es = M1 * v ^ 2 / 2)
    (eTms : Tms = 4 * M1 * M2 * Es / (M1 + M2) ^ 2) (emred : mred = M1 * M2 / (M1 + M2))
    (eErs : Ers = mred * v ^ 2 / 2) (eb2s : b2s = Cs / Ers) :
    π * b2s * Tms = 4 * π * Cs * M1 / (M1 + M2) := by
  subst eb2s eErs emred eTms eEs
  field_simp

/-- The maximum energy transfer times the fourth power of the head-on distance of closest approach equals 8·Cs²/(M2·v²). -/
theorem max_transfer_times_head_on_distance_pow_four (M1 M2 v Cs Es Tms mred Ers b2s : ℝ) (hM1 : 0 < M1) (hM2 : 0 < M2) (hv : 0 < v)
    (hCs : 0 < Cs) (eEs : Es = M1 * v ^ 2 / 2)
    (eTms : Tms = 4 * M1 * M2 * Es / (M1 + M2) ^ 2) (emred : mred = M1 * M2 / (M1 + M2))
    (eErs : Ers = mred * v ^ 2 / 2) (eb2s : b2s = Cs / Ers) :
    Tms * b2s ^ 2 = 8 * Cs ^ 2 / (M2 * v ^ 2) := by
  subst eb2s eErs emred eTms eEs
  field_simp
  ring

/-- The recoil energy Q²/(2·M2) for the impulse-model momentum transfer Q = πCs/(vp²) equals Tms·(p₀/p)⁴, where p₀² = π·b2s/4. -/
theorem impulse_energy_transfer_inverse_fourth_power (M1 M2 v Cs p Es Tms mred Ers b2s : ℝ) (hM1 : 0 < M1) (hM2 : 0 < M2) (hv : 0 < v)
    (hCs : 0 < Cs) (hp : 0 < p) (eEs : Es = M1 * v ^ 2 / 2)
    (eTms : Tms = 4 * M1 * M2 * Es / (M1 + M2) ^ 2) (emred : mred = M1 * M2 / (M1 + M2))
    (eErs : Ers = mred * v ^ 2 / 2) (eb2s : b2s = Cs / Ers) :
    (π * Cs / (v * p ^ 2)) ^ 2 / (2 * M2) = Tms * (π * b2s / 4) ^ 2 / p ^ 4 := by
  subst eb2s eErs emred eTms eEs
  field_simp
  ring

/-- Minus the derivative of the impulse-model disc area πp₀²/√t with respect to the fractional energy transfer t, which is the cross-section per unit t, equals π²b²/(8·t^(3/2)). -/
theorem impulse_differential_cross_section_power_law (b t : ℝ) (hb : 0 < b) (ht : 0 < t) :
    -deriv (fun t ↦ π * (π * b ^ 2 / 4) / √t) t = π ^ 2 * b ^ 2 / (8 * (√t) ^ 3) := by
  have hder : HasDerivAt (fun t ↦ π * (π * b ^ 2 / 4) / √t) _ t :=
    (hasDerivAt_const _ (π * (π * b ^ 2 / 4))).fun_div ((hasDerivAt_id' _).sqrt (by positivity)) (by positivity)
  rw [hder.deriv]
  ring

/-- With the strength chosen as Cs = Ks·a·exp(−1), the inverse-square potential and the screened Coulomb potential have the same value at r = a. -/
theorem screened_and_inverse_square_values_match (a Ks : ℝ) (ha : 0 < a) (hKs : 0 < Ks) :
    Ks * exp ((-a) / a) / a - Ks * a * exp (-1) / a ^ 2 = 0 := by
  field_simp
  ring

/-- With the strength chosen as Cs = Ks·a·exp(−1), the difference between the screened Coulomb potential and the inverse-square potential has zero derivative with respect to r at r = a. -/
theorem screened_and_inverse_square_slopes_match (a Ks : ℝ) (ha : 0 < a) (hKs : 0 < Ks) :
    deriv (fun r ↦ Ks * exp ((-r) / a) / r - Ks * a * exp (-1) / r ^ 2) a = 0 := by
  have hder : HasDerivAt (fun r ↦ Ks * exp ((-r) / a) / r - Ks * a * exp (-1) / r ^ 2) _ a :=
    ((((hasDerivAt_id' _).fun_neg.div_const a).exp.const_mul Ks).fun_div (hasDerivAt_id' _) (by positivity)).fun_sub ((hasDerivAt_const _ (Ks * a * exp (-1))).fun_div ((hasDerivAt_id' _).fun_pow 2) (by positivity))
  rw [hder.deriv]
  field_simp
  ring

end NuclearStoppingByARepulsiveInverse
